import Mathlib

/-!
# Electron-beam write time versus shot length, and its parameters from two timed runs

A shaped electron beam writes lines of total length Ls at dose Ds in Ls/a shots of length a. The current is capped at Im, and the current density is set to Im/a². Each shot takes a constant settling time t plus the exposure time, dose divided by current density. Tsym is the total write time. With b = Ds/Im, the time per shot is t + b·a².

Two timed runs determine t and b. Their shot lengths are a and a + p or, in the error analysis, have squares asq1 = y1·t/b and asq2 = y2·t/b, so y1 and y2 are the ratios of exposure to settling time. The fractions of time spent exposing are g1 and g2. The measured times have relative errors z·e1 and z·e2; lengths are error-free. Derivatives with respect to the scale factor z at z = 0 give first-order errors.
-/

open Real

namespace ElectronBeamWriteTimeVersusShot

/-- With current density Im/a², the total write time is (Ls/a)·(t + (Ds/Im)·a²). -/
theorem write_time_at_capped_current (a Ls t Ds Im Tsym : ℝ) (ha : 0 < a) (hLs : 0 < Ls) (ht : 0 < t) (hDs : 0 < Ds)
    (hIm : 0 < Im) (eTsym : Tsym = Ls / a * (t + Ds / (Im / a ^ 2))) :
    Tsym = Ls / a * (t + Ds / Im * a ^ 2) := by
  subst eTsym
  field_simp

/-- The derivative of the write time with respect to the shot length a is Ls·(Ds/Im − t/a²). -/
theorem write_time_deriv_shot_length (a Ls t Ds Im : ℝ) (ha : 0 < a) (hLs : 0 < Ls) (ht : 0 < t) (hDs : 0 < Ds) (hIm : 0 < Im) :
    deriv (fun a ↦ Ls / a * (t + Ds / (Im / a ^ 2))) a = Ls * (Ds / Im - t / a ^ 2) := by
  have hder : HasDerivAt (fun a ↦ Ls / a * (t + Ds / (Im / a ^ 2))) _ a :=
    ((hasDerivAt_const _ Ls).fun_div (hasDerivAt_id' _) (by positivity)).fun_mul (((hasDerivAt_const _ Ds).fun_div ((hasDerivAt_const _ Im).fun_div ((hasDerivAt_id' _).fun_pow 2) (by positivity)) (by positivity)).const_add t)
  rw [hder.deriv]
  field_simp
  ring

/-- The derivative of the write time with respect to the shot length vanishes at a = √(t·Im/Ds). -/
theorem write_time_stationary_shot_length (Ls t Ds Im : ℝ) (hLs : 0 < Ls) (ht : 0 < t) (hDs : 0 < Ds) (hIm : 0 < Im) :
    deriv (fun a ↦ Ls / a * (t + Ds / (Im / a ^ 2))) (√(t * Im / Ds)) = 0 := by
  have hder : HasDerivAt (fun a ↦ Ls / a * (t + Ds / (Im / a ^ 2))) _ (√(t * Im / Ds)) :=
    ((hasDerivAt_const _ Ls).fun_div (hasDerivAt_id' _) (by positivity)).fun_mul (((hasDerivAt_const _ Ds).fun_div ((hasDerivAt_const _ Im).fun_div ((hasDerivAt_id' _).fun_pow 2) (by positivity)) (by positivity)).const_add t)
  rw [hder.deriv]
  grind

/-- If τ₁ and τ₂ are the times per shot at shot lengths a and a + p, then (τ₁·(a + p)² − τ₂·a²)/((a + p)² − a²) equals the settling time t. -/
theorem settling_time_from_two_runs (a t b p : ℝ) (ha : 0 < a) (ht : 0 < t) (hb : 0 < b) (hp : 0 < p)
    (hne : (a + p) ^ 2 - a ^ 2 ≠ 0) :
    ((t + b * a ^ 2) * (a + p) ^ 2 - (t + b * (a + p) ^ 2) * a ^ 2) / ((a + p) ^ 2 - a ^ 2) = t := by
  field_simp
  ring

/-- The difference of the times per shot in two runs, divided by the difference of their squared shot lengths, equals the exposure coefficient b. -/
theorem exposure_coefficient_from_two_runs (a t b p : ℝ) (ha : 0 < a) (ht : 0 < t) (hb : 0 < b) (hp : 0 < p)
    (hne : (a + p) ^ 2 - a ^ 2 ≠ 0) :
    (t + b * (a + p) ^ 2 - (t + b * a ^ 2)) / ((a + p) ^ 2 - a ^ 2) = b := by
  field_simp
  ring

/-- To first order, the relative error of the settling time inferred from two runs is (g2·e1 − g1·e2)/(g2 − g1) per unit z. -/
theorem settling_time_first_order_relative_error (t b y1 y2 e1 e2 asq1 g1 asq2 g2 : ℝ) (ht : 0 < t) (hb : 0 < b) (hy1 : 0 < y1)
    (hy2 : 0 < y2) (hne : y2 * t / b - y1 * t / b ≠ 0) (hne1 : g2 - g1 ≠ 0)
    (easq1 : asq1 = y1 * t / b) (eg1 : g1 = b * asq1 / (t + b * asq1))
    (easq2 : asq2 = y2 * t / b) (eg2 : g2 = b * asq2 / (t + b * asq2)) :
    deriv (fun z ↦ ((t + b * (y1 * t / b)) * (1 + z * e1) * (y2 * t / b) - (t + b * (y2 * t / b)) * (1 + z * e2) * (y1 * t / b)) / (y2 * t / b - y1 * t / b)) 0 / t = (g2 * e1 - g1 * e2) / (g2 - g1) := by
  subst eg2 easq2 eg1 easq1
  have hder : HasDerivAt (fun z ↦ ((t + b * (y1 * t / b)) * (1 + z * e1) * (y2 * t / b) - (t + b * (y2 * t / b)) * (1 + z * e2) * (y1 * t / b)) / (y2 * t / b - y1 * t / b)) _ 0 :=
    ((((((hasDerivAt_id' _).mul_const e1).const_add 1).const_mul (t + b * (y1 * t / b))).mul_const (y2 * t / b)).fun_sub (((((hasDerivAt_id' _).mul_const e2).const_add 1).const_mul (t + b * (y2 * t / b))).mul_const (y1 * t / b))).div_const (y2 * t / b - y1 * t / b)
  rw [hder.deriv]
  field_simp
  ring

/-- To first order, the relative error of the exposure coefficient b inferred from two runs is ((1 − g1)·e2 − (1 − g2)·e1)/(g2 − g1) per unit z. -/
theorem exposure_coefficient_first_order_relative_error (t b y1 y2 e1 e2 asq1 g1 asq2 g2 : ℝ) (ht : 0 < t) (hb : 0 < b) (hy1 : 0 < y1)
    (hy2 : 0 < y2) (hne : y2 * t / b - y1 * t / b ≠ 0) (hne1 : g2 - g1 ≠ 0)
    (easq1 : asq1 = y1 * t / b) (eg1 : g1 = b * asq1 / (t + b * asq1))
    (easq2 : asq2 = y2 * t / b) (eg2 : g2 = b * asq2 / (t + b * asq2)) :
    deriv (fun z ↦ ((t + b * (y2 * t / b)) * (1 + z * e2) - (t + b * (y1 * t / b)) * (1 + z * e1)) / (y2 * t / b - y1 * t / b)) 0 / b = ((1 - g1) * e2 - (1 - g2) * e1) / (g2 - g1) := by
  subst eg2 easq2 eg1 easq1
  have hder : HasDerivAt (fun z ↦ ((t + b * (y2 * t / b)) * (1 + z * e2) - (t + b * (y1 * t / b)) * (1 + z * e1)) / (y2 * t / b - y1 * t / b)) _ 0 :=
    (((((hasDerivAt_id' _).mul_const e2).const_add 1).const_mul (t + b * (y2 * t / b))).fun_sub ((((hasDerivAt_id' _).mul_const e1).const_add 1).const_mul (t + b * (y1 * t / b)))).div_const (y2 * t / b - y1 * t / b)
  rw [hder.deriv]
  field_simp
  ring

end ElectronBeamWriteTimeVersusShot
